import Mathlib

/-!
# Response of a canted spin to circular nuclear motion

Classical nuclei oscillate with displacement u = (u_x, u_y) at angular frequency w and tilt the field acting on a spin of quantum number sp. With ħ = 1, the spin Hamiltonian is −wm·S_z − gm·(u_x·S_x + u_y·S_y), where wm is the magnon frequency and gm the coupling constant. All four parameters are positive, w ≠ wm, and there is no damping.

The linear force on the nuclei is −K·u + G·du/dt. The spin contributes ksw to K_xx = K_yy and gsw to G_xy = −G_yx. Its linear-response results are taken as hypotheses:

ksw = −gm²·sp·wm/(wm² − w²),
gsw = −gm²·sp/(wm² − w²).

For circular motion of amplitude U, the spin's force has amplitude (σ·w·gsw − ksw)·U, with σ = +1 for counterclockwise and σ = −1 for clockwise rotation, seen from +z.
-/

open Real

namespace ResponseOfACantedSpinTo

/-- The spin's velocity-force coefficient gsw equals its zero-frequency value −sp·(gm/wm)² divided by 1 − w²/wm². -/
theorem spin_velocity_coefficient_eq_static_value_times_frequency_factor (w wm gm sp gsw : ℝ) (hw : 0 < w) (hwm : 0 < wm) (hgm : 0 < gm) (hsp : 0 < sp)
    (hne : wm ^ 2 - w ^ 2 ≠ 0) (hne1 : 1 - w ^ 2 / wm ^ 2 ≠ 0)
    (egsw : gsw = (-gm ^ 2) * sp / (wm ^ 2 - w ^ 2)) :
    gsw = (-sp) * (gm / wm) ^ 2 / (1 - w ^ 2 / wm ^ 2) := by
  subst egsw
  field_simp

/-- For counterclockwise motion, the spin's force per unit displacement, w·gsw − ksw, equals gm²·sp/(wm + w). -/
theorem spin_force_coefficient_counterclockwise (w wm gm sp gsw ksw : ℝ) (hw : 0 < w) (hwm : 0 < wm) (hgm : 0 < gm) (hsp : 0 < sp)
    (hne : wm ^ 2 - w ^ 2 ≠ 0) (egsw : gsw = (-gm ^ 2) * sp / (wm ^ 2 - w ^ 2))
    (eksw : ksw = (-gm ^ 2) * sp * wm / (wm ^ 2 - w ^ 2)) :
    w * gsw - ksw = gm ^ 2 * sp / (wm + w) := by
  subst eksw egsw
  field_simp
  ring

/-- For clockwise motion, the spin's force per unit displacement, −w·gsw − ksw, equals gm²·sp/(wm − w). -/
theorem spin_force_coefficient_clockwise (w wm gm sp gsw ksw : ℝ) (hw : 0 < w) (hwm : 0 < wm) (hgm : 0 < gm) (hsp : 0 < sp)
    (hne : wm ^ 2 - w ^ 2 ≠ 0) (hne1 : wm - w ≠ 0)
    (egsw : gsw = (-gm ^ 2) * sp / (wm ^ 2 - w ^ 2))
    (eksw : ksw = (-gm ^ 2) * sp * wm / (wm ^ 2 - w ^ 2)) :
    (-w) * gsw - ksw = gm ^ 2 * sp / (wm - w) := by
  subst eksw egsw
  field_simp
  ring

end ResponseOfACantedSpinTo
